import Mathlib

/-!
# Relaxation of the vacancy concentration towards equilibrium

A crystal that starts without vacancies is held at constant temperature. Its vacancy concentration C is assumed to approach the equilibrium value Ce at the rate dC/dt = (Ce − C)/ta, where t is the hold time and ta the relaxation time. The concentration is then C = Ce·(1 − exp(−t/ta)), and the fraction of equilibrium reached is 1 − exp(−t/ta). Conversely, q is the ratio of the concentration measured after a hold of known duration to Ce. The relaxation time divided by the duration of that hold is −1/log(1 − q), with log the natural logarithm.
-/

open Real

namespace RelaxationOfTheVacancyConcentrationTowards

/-- The vacancy concentration Ce·(1 − exp(−t/ta)) changes with time at a rate equal to its remaining deficit from equilibrium divided by the relaxation time. -/
theorem vacancy_concentration_satisfies_rate_law (t ta Ce : ℝ) (ht : 0 < t) (hta : 0 < ta) (hCe : 0 < Ce) :
    deriv (fun t ↦ Ce * (1 - exp ((-t) / ta))) t = (Ce - Ce * (1 - exp ((-t) / ta))) / ta := by
  have hder : HasDerivAt (fun t ↦ Ce * (1 - exp ((-t) / ta))) _ t :=
    (((hasDerivAt_id' _).fun_neg.div_const ta).exp.const_sub 1).const_mul Ce
  rw [hder.deriv]
  ring

/-- For a hold of fixed duration, the derivative of the logarithm of the inferred relaxation time with respect to q, multiplied by q, is −q/(1 − q) times the ratio of the relaxation time to the hold duration. -/
theorem log_sensitivity_of_relaxation_time_to_measured_fraction (q : ℝ) (hq : 0 < q) (hne : log (1 - q) ≠ 0) (hne1 : 1 - q ≠ 0) :
    q * deriv (fun q ↦ log ((-1) / log (1 - q))) q = (-(q / (1 - q))) * ((-1) / log (1 - q)) := by
  have hder : HasDerivAt (fun q ↦ log ((-1) / log (1 - q))) _ q :=
    ((hasDerivAt_const _ (-1)).fun_div (((hasDerivAt_id' _).const_sub 1).log hne1) hne).log (by positivity)
  rw [hder.deriv]
  field_simp
  ring

/-- At fixed hold time, the derivative of the fraction of equilibrium reached with respect to the relaxation time, multiplied by the relaxation time, is −(t/ta)·exp(−t/ta). -/
theorem sensitivity_of_equilibrium_fraction_to_relaxation_time (t ta : ℝ) (ht : 0 < t) (hta : 0 < ta) :
    ta * deriv (fun ta ↦ 1 - exp ((-t) / ta)) ta = (-(t / ta)) * exp ((-t) / ta) := by
  have hder : HasDerivAt (fun ta ↦ 1 - exp ((-t) / ta)) _ ta :=
    ((hasDerivAt_const _ (-t)).fun_div (hasDerivAt_id' _) (by positivity)).exp.const_sub 1
  rw [hder.deriv]
  field_simp
  ring

end RelaxationOfTheVacancyConcentrationTowards
